import Mathlib

/-!
# Tank response, conductance and noise of a cross-coupled oscillator

Two cross-coupled, saturated, memoryless transistors drive a parallel RLC tank: capacitance Cs, angular resonance frequency w0, voltage Am·cos(th), inductor current w0·Cs·Am·sin(th), where th = w0·t + φ. The net current j into the LC resonator causes Adot = dAm/dt and phdot = dφ/dt.

The transistors have transconductances g1, g2 and independent noise currents n1, n2 of densities 4kTγ·g1, 4kTγ·g2; v is a small tank-voltage increment. The pair current is half the drain-current difference. The tail (current I_T) is open or capacitor-bypassed (source voltage fixed within a period).

For square-law devices (current βw²/2, overdrive w) with open tail, x, wa, wb are the tank voltage and both overdrives divided by V₀ = √(2I_T/β); Gn is the pair's noise density divided by 4kTγβV₀. With bypassed tail, Ph is the half conduction angle; m0, m2 are the period means of g2, g2·cos(2·th) divided by β·Am/2; q·β·Am²/(4π) is the pair current's fundamental amplitude.
-/

open Real

namespace TankResponseConductanceAndNoiseOf

/-- The rates Adot = j·cos(th)/Cs and phdot = −j·sin(th)/(Cs·Am) satisfy Adot·sin(th) + Am·(w0 + phdot)·cos(th) = w0·Am·cos(th), which is the inductor equation written in amplitude and phase. -/
theorem amplitude_and_phase_rates_satisfy_inductor_equation (th Am Cs w0 j Adot phdot : ℝ) (hth : 0 < th) (hAm : 0 < Am) (hCs : 0 < Cs)
    (hw0 : 0 < w0) (hj : 0 < j) (eAdot : Adot = j * cos th / Cs)
    (ephdot : phdot = (-j) * sin th / (Cs * Am)) :
    Adot * sin th + Am * (w0 + phdot) * cos th = w0 * Am * cos th := by
  subst ephdot eAdot
  field_simp
  ring

/-- With the bypassed tail, the derivative of the linearised pair current with respect to v, the incremental conductance of the pair, is (g1 + g2)/4. -/
theorem bypassed_tail_conductance (v g1 g2 n1 n2 : ℝ) (hv : 0 < v) (hg1 : 0 < g1) (hg2 : 0 < g2) (hn1 : 0 < n1)
    (hn2 : 0 < n2) :
    deriv (fun v ↦ (g2 * v / 2 + n2 - ((-g1) * v / 2 + n1)) / 2) v = (g1 + g2) / 4 := by
  have hder : HasDerivAt (fun v ↦ (g2 * v / 2 + n2 - ((-g1) * v / 2 + n1)) / 2) _ v :=
    (((((hasDerivAt_id' _).const_mul g2).div_const 2).add_const n2).fun_sub ((((hasDerivAt_id' _).const_mul (-g1)).div_const 2).add_const n1)).div_const 2
  rw [hder.deriv]
  ring

/-- With the bypassed tail, the squared derivatives of the linearised pair current with respect to n1 and n2, weighted by g1 and g2, add up to its derivative with respect to v. The weighted sum is the pair's noise density divided by 4kTγ, and the derivative with respect to v is its conductance. -/
theorem bypassed_tail_noise_weights_sum_to_conductance (v g1 g2 n1 n2 : ℝ) (hv : 0 < v) (hg1 : 0 < g1) (hg2 : 0 < g2) (hn1 : 0 < n1)
    (hn2 : 0 < n2) :
    g1 * (deriv (fun n1 ↦ (g2 * v / 2 + n2 - ((-g1) * v / 2 + n1)) / 2) n1) ^ 2 + g2 * (deriv (fun n2 ↦ (g2 * v / 2 + n2 - ((-g1) * v / 2 + n1)) / 2) n2) ^ 2 = deriv (fun v ↦ (g2 * v / 2 + n2 - ((-g1) * v / 2 + n1)) / 2) v := by
  have hder1 : HasDerivAt (fun n1 ↦ (g2 * v / 2 + n2 - ((-g1) * v / 2 + n1)) / 2) _ n1 :=
    (((hasDerivAt_id' _).const_add ((-g1) * v / 2)).const_sub (g2 * v / 2 + n2)).div_const 2
  have hder2 : HasDerivAt (fun n2 ↦ (g2 * v / 2 + n2 - ((-g1) * v / 2 + n1)) / 2) _ n2 :=
    (((hasDerivAt_id' _).const_add (g2 * v / 2)).sub_const ((-g1) * v / 2 + n1)).div_const 2
  have hder3 : HasDerivAt (fun v ↦ (g2 * v / 2 + n2 - ((-g1) * v / 2 + n1)) / 2) _ v :=
    (((((hasDerivAt_id' _).const_mul g2).div_const 2).add_const n2).fun_sub ((((hasDerivAt_id' _).const_mul (-g1)).div_const 2).add_const n1)).div_const 2
  rw [hder1.deriv, hder2.deriv, hder3.deriv]
  ring

/-- For the open-tail overdrives wa = (√(2 − x²) − x)/2 and wb = (√(2 − x²) + x)/2, which apply while both square-law devices conduct, the pair current in units of βV₀², (wb² − wa²)/4, equals x·√(2 − x²)/4. -/
theorem open_tail_square_law_pair_current (x wa wb : ℝ) (hx : 0 < x) (ewa : wa = (√(2 - x ^ 2) - x) / 2)
    (ewb : wb = (√(2 - x ^ 2) + x) / 2) :
    (wb ^ 2 - wa ^ 2) / 4 = x * √(2 - x ^ 2) / 4 := by
  subst ewb ewa
  ring

/-- For the open-tail overdrives of two conducting square-law devices, the normalised noise density Gn = (wa²·wb + wb²·wa)/(wa + wb)² equals (1 − x²)/(2√(2 − x²)), the expression for the pair's conductance in units of βV₀. -/
theorem open_tail_square_law_noise_density (x wa wb Gn : ℝ) (hx : 0 < x) (hne : (wa + wb) ^ 2 ≠ 0) (hne1 : 2 * √(2 - x ^ 2) ≠ 0)
    (ewa : wa = (√(2 - x ^ 2) - x) / 2) (ewb : wb = (√(2 - x ^ 2) + x) / 2)
    (eGn : Gn = (wa ^ 2 * wb + wb ^ 2 * wa) / (wa + wb) ^ 2) :
    Gn = (1 - x ^ 2) / (2 * √(2 - x ^ 2)) := by
  subst eGn ewb ewa
  grind

/-- For the square-law pair with bypassed tail, the normalised transconductance moments m0 = (sin Ph − Ph·cos Ph)/π and m2 = sin³Ph/(3π) satisfy m0 − m2 = q/π, where q = sin Ph − (sin³Ph)/3 − Ph·cos Ph is the normalised fundamental of the pair current. -/
theorem transconductance_moment_difference_eq_fundamental_factor_div_pi (Ph m0 m2 q : ℝ) (hPh : 0 < Ph) (em0 : m0 = (sin Ph - Ph * cos Ph) / π)
    (em2 : m2 = (sin Ph) ^ 3 / (3 * π)) (eq : q = sin Ph - (sin Ph) ^ 3 / 3 - Ph * cos Ph) :
    m0 - m2 = q / π := by
  subst eq em2 em0
  ring

end TankResponseConductanceAndNoiseOf
